import Mathlib

/-!
# Cyclic states of a two-level system in a rotating field

A closed two-level system has the Hamiltonian H = (ħω₀/2) n·σ, where σ denotes the Pauli matrices and the unit vector n rotates about the z axis at angular frequency ω and fixed polar angle θ. In the theorems, w0 is ω₀ > 0, w is ω, th is θ, and Lam is Λ = √(ω₀² − 2ω₀ω cos θ + ω²), the level splitting in the rotating frame divided by ħ.

Two orthogonal cyclic states have Bloch vectors parallel and antiparallel to an axis turning with n at polar angle θ′. Here csp is cos θ′ = (ω₀ cos θ − ω)/Λ and snp is sin θ′ = ω₀ sin θ/Λ. For ω > 0, the parallel state's geometric phase is taken as given: −π(1 − cos θ′), with cos θ′ = (cos θ − x)/√(1 − 2x cos θ + x²) and x = ω/ω₀.
-/

open Real

namespace CyclicStatesOfATwoLevel

/-- Evaluated at x = 0, the expression for the geometric phase of the parallel cyclic state equals −π(1 − cos θ), the Berry phase of the upper level for counterclockwise rotation. -/
theorem geometric_phase_formula_at_zero_rate_eq_berry_phase (th : ℝ) (hth : 0 < th) (hne : √(1 - 2 * 0 * cos th + 0 ^ 2) ≠ 0) :
    (-π) * (1 - (cos th - 0) / √(1 - 2 * 0 * cos th + 0 ^ 2)) = (-π) * (1 - cos th) := by
  norm_num

/-- For Λ ≠ 0, the combination sin θ′ cos θ − cos θ′ sin θ, which is the sine of the tilt θ′ − θ of the cyclic states' axis from the field direction, equals ω sin θ/Λ. -/
theorem sine_of_tilt_between_cyclic_axis_and_field (w0 w th Lam csp snp : ℝ) (hw0 : 0 < w0) (hth : 0 < th) (hne : Lam ≠ 0)
    (eLam : Lam = √(w0 ^ 2 - 2 * w0 * w * cos th + w ^ 2))
    (ecsp : csp = (w0 * cos th - w) / Lam) (esnp : snp = w0 * sin th / Lam) :
    snp * cos th - csp * sin th = w * sin th / Lam := by
  subst esnp ecsp eLam
  ring

end CyclicStatesOfATwoLevel
